import Mathlib

/-!
# Electron mobility limited by remote surface donors: screening and drift identities

A two-dimensional electron gas at zero temperature occupies one parabolic, isotropic, spin-degenerate band. It is scattered by donors of charge +e in a parallel plane at distance d. One permittivity ε fills space, and screening is linear Thomas–Fermi.

Here mm is the electron band mass, hb is ħ, and k is the Fermi wavenumber. The density of states per area is D = mm/(π·hb²), the Fermi velocity is v_F = hb·k/mm, and the electron sheet density is n = k²/(2π). The symbol q is the in-plane wavenumber, w = e²D/(2ε) is the Thomas–Fermi wavenumber, and sig = e²·exp(−qd)/(2ε), so −sig/q is the Fourier component of an electron's bare potential energy due to one donor. All six variables are positive.

In a weak field E, the Boltzmann equation with transport relaxation time τ gives n·v_d = −eEτ·D·v_F²/2 for the drift velocity v_d.
-/

open Real

namespace ElectronMobilityLimitedByRemoteSurface

/-- The screened donor potential energy u = −sig/(q + w) satisfies the Thomas–Fermi self-consistency equation u = u_bare − (w/q)·u, where u_bare = −sig/q. -/
theorem screened_potential_satisfies_self_consistency (q w sig : ℝ) (hq : 0 < q) (hw : 0 < w) (hsig : 0 < sig) :
    (-sig) / (q + w) = (-sig) / q - w / q * ((-sig) / (q + w)) := by
  field_simp
  ring

/-- The density of states times half the squared Fermi velocity equals the electron sheet density divided by the band mass: D·v_F²/2 = n/mm. -/
theorem half_dos_mul_fermi_velocity_sq_eq_density_div_mass (k mm hb : ℝ) (hk : 0 < k) (hmm : 0 < mm) (hhb : 0 < hb) :
    mm / (π * hb ^ 2) * (hb * k / mm) ^ 2 / 2 = k ^ 2 / (2 * π) / mm := by
  field_simp

end ElectronMobilityLimitedByRemoteSurface
